import Mathlib

/-!
# Proton and hydroxide balance at a hydrogen-evolving cathode in an unbuffered bath

A cathode evolves hydrogen in an unbuffered plating bath. A stagnant film of thickness dd links its surface to the bulk. The state is steady, migration is neglected, and protons and hydroxide ions diffuse by Fick's law with diffusivities dh and dw. Their concentrations are hS and wS at the surface, hB and wB in the bulk. The cathodic current densities for hydrogen from protons and from water are ia and ib, ff is the Faraday constant, and rr is the net rate per area at which the ions recombine at the surface. In the steady state both ions' net rates of gain at the surface vanish, so (ia + ib)·dd/ff = dh·(hB − hS) + dw·(wS − wB). Water is at equilibrium with ion product kk, so wS = kk/hS and wB = kk/hB. All quantities are taken to be positive.
-/

open Real

namespace ProtonAndHydroxideBalanceAtA

/-- The net rate of gain of protons at the surface minus that of hydroxide ions does not contain the recombination rate rr. It equals (dh·(hB − hS) + dw·(wS − wB))/dd − (ia + ib)/ff, in which the two hydrogen current densities enter only through their sum. -/
theorem recombination_cancels_in_difference_of_surface_balances (dh dw hB hS wB wS rr ia ib ff dd : ℝ) (hdh : 0 < dh) (hdw : 0 < dw) (hhB : 0 < hB)
    (hhS : 0 < hS) (hwB : 0 < wB) (hwS : 0 < wS) (hrr : 0 < rr) (hia : 0 < ia) (hib : 0 < ib)
    (hff : 0 < ff) (hdd : 0 < dd) :
    dh * (hB - hS) / dd - ia / ff - rr - (dw * (wB - wS) / dd + ib / ff - rr) = (dh * (hB - hS) + dw * (wS - wB)) / dd - (ia + ib) / ff := by
  ring

/-- The expression dh·(hB − hS) + dw·kk·(1/hS − 1/hB), which is the steady hydrogen current density times dd/ff with water at equilibrium, has the derivative −(dh + dw·kk/hS²) with respect to the surface proton concentration hS. -/
theorem deriv_scaled_hydrogen_current_wrt_surface_proton_concentration (dh dw kk hB hS : ℝ) (hdh : 0 < dh) (hdw : 0 < dw) (hkk : 0 < kk) (hhB : 0 < hB)
    (hhS : 0 < hS) :
    deriv (fun hS ↦ dh * (hB - hS) + dw * kk * (1 / hS - 1 / hB)) hS = -(dh + dw * kk / hS ^ 2) := by
  have hder : HasDerivAt (fun hS ↦ dh * (hB - hS) + dw * kk * (1 / hS - 1 / hB)) _ hS :=
    (((hasDerivAt_id' _).const_sub hB).const_mul dh).fun_add ((((hasDerivAt_const _ 1).fun_div (hasDerivAt_id' _) (by positivity)).sub_const (1 / hB)).const_mul (dw * kk))
  rw [hder.deriv]
  ring

end ProtonAndHydroxideBalanceAtA
